import Mathlib

/-!
# Metal nucleation and growth under diffusion control

After a potential step, a metal is deposited on a flat, inert electrode. Each nucleation site turns into a nucleus at random, with a constant probability per unit time. An isolated nucleus grows as a hemisphere, fed by diffusion alone. The ion concentration is zero at its surface and follows the steady-state field for the present radius.

c1 is the bulk concentration of the ion, D1 its diffusion coefficient, and V1 the molar volume of the deposit (molar mass divided by density). r0 is the radius of the hemisphere, r the distance from its centre, and t the age of the nucleus. x is the dimensionless time: the nucleation probability per unit time of a site, multiplied by the time since the potential step.
-/

open Real

namespace MetalNucleationAndGrowthUnderDiffusion

/-- The steady-state concentration c1·(1 − r0/r) around a hemispherical nucleus has the radial gradient c1/r0 at the surface of the nucleus. -/
theorem concentration_gradient_at_hemisphere_surface (c1 r0 : ℝ) (hc1 : 0 < c1) (hr0 : 0 < r0) :
    deriv (fun r ↦ c1 * (1 - r0 / r)) r0 = c1 / r0 := by
  have hder : HasDerivAt (fun r ↦ c1 * (1 - r0 / r)) _ r0 :=
    (((hasDerivAt_const _ r0).fun_div (hasDerivAt_id' _) (by positivity)).const_sub 1).const_mul c1
  rw [hder.deriv]
  field_simp
  ring

/-- A nucleus of radius √(2·D1·c1·V1·t) at age t grows in radius at the rate V1·D1·c1 divided by that radius. -/
theorem growth_rate_of_hemisphere_radius (t D1 c1 V1 : ℝ) (ht : 0 < t) (hD1 : 0 < D1) (hc1 : 0 < c1) (hV1 : 0 < V1) :
    deriv (fun t ↦ √(2 * D1 * c1 * V1 * t)) t = V1 * D1 * c1 / √(2 * D1 * c1 * V1 * t) := by
  have hder : HasDerivAt (fun t ↦ √(2 * D1 * c1 * V1 * t)) _ t :=
    ((hasDerivAt_id' _).const_mul (2 * D1 * c1 * V1)).sqrt (by positivity)
  rw [hder.deriv]
  ring

/-- The function of dimensionless time that enters the condition for the current maximum, (x − 1 + e⁻ˣ)/(x·(1 − e⁻ˣ)), equals 1/(1 − e⁻ˣ) − 1/x. -/
theorem current_maximum_function_eq_difference (x : ℝ) (hx : 0 < x) (hne : x * (1 - exp (-x)) ≠ 0) (hne1 : 1 - exp (-x) ≠ 0) :
    (x - 1 + exp (-x)) / (x * (1 - exp (-x))) = 1 / (1 - exp (-x)) - 1 / x := by
  field_simp
  ring

end MetalNucleationAndGrowthUnderDiffusion
